import Mathlib

/-!
# Double counting in an atomic shell: fully localised limit, around mean field and pair average

In DFT+U, the double-counting energy of an atomic shell of M orbitals is identified with the mean interaction in a reference ensemble; its occupancy derivative is the double-counting potential. The prescriptions are the fully localised limit (FLL, energy EF), around mean field (AMF, energy EA) and the pair average. Opposite-spin pairs have mean energy U, equal-spin pairs U − J, all pairs Ubar. Nu and Nd are the up- and down-spin occupancies, treated as real; x also denotes the up-spin occupancy, Nt the total.

In a Kanamori shell, pairs cost Uk (same orbital), Uk − 2Jk (different orbitals, opposite spins) or Uk − 3Jk (equal spins), with overall mean UbarK.

For three orbitals with independently occupied spin orbitals, r1, r2, r3 and t1, t2, t3 are the up- and down-spin occupation probabilities, rm and tm their means, and Eind the mean interaction.
-/

open Real

namespace DoubleCountingInAnAtomicShell

/-- The FLL energy splits into an opposite-spin term U·Nu·Nd and an equal-spin term (U − J)/2 · [Nu(Nu − 1) + Nd(Nd − 1)]. -/
theorem fll_energy_as_opposite_and_equal_spin_pairs (U J Nu Nd EF : ℝ) (hU : 0 < U) (hJ : 0 < J) (hNu : 0 < Nu) (hNd : 0 < Nd)
    (eEF : EF = U * (Nu + Nd) * (Nu + Nd - 1) / 2 - J * (Nu * (Nu - 1) + Nd * (Nd - 1)) / 2) :
    EF = U * Nu * Nd + (U - J) / 2 * (Nu * (Nu - 1) + Nd * (Nd - 1)) := by
  subst eEF
  ring

/-- Adding an up-spin electron to a shell with occupancies x and Nd changes the FLL energy by U(x + Nd) − J·x. -/
theorem fll_electron_addition_energy (U J Nd x : ℝ) (hU : 0 < U) (hJ : 0 < J) (hNd : 0 < Nd) (hx : 0 < x) :
    U * (x + 1 + Nd) * (x + 1 + Nd - 1) / 2 - J * ((x + 1) * (x + 1 - 1) + Nd * (Nd - 1)) / 2 - (U * (x + Nd) * (x + Nd - 1) / 2 - J * (x * (x - 1) + Nd * (Nd - 1)) / 2) = U * (x + Nd) - J * x := by
  ring

/-- Half the change in FLL energy from up-spin occupancy x − 1 to x + 1, that is, the mean of two successive addition energies, equals the FLL potential U(x + Nd − 1/2) − J(x − 1/2). -/
theorem fll_potential_is_mean_of_addition_energies (U J Nd x : ℝ) (hU : 0 < U) (hJ : 0 < J) (hNd : 0 < Nd) (hx : 0 < x) :
    (U * (x + 1 + Nd) * (x + 1 + Nd - 1) / 2 - J * ((x + 1) * (x + 1 - 1) + Nd * (Nd - 1)) / 2 - (U * (x - 1 + Nd) * (x - 1 + Nd - 1) / 2 - J * ((x - 1) * (x - 1 - 1) + Nd * (Nd - 1)) / 2)) / 2 = U * (x + Nd - 1 / 2) - J * (x - 1 / 2) := by
  ring

/-- The AMF energy equals U·Nu·Nd plus (U − J)/2 times the sum, over Ns = Nu and Nd, of Ns(Ns − 1) and the binomial variance Ns(1 − Ns/M). -/
theorem amf_energy_as_pair_terms_with_binomial_variance (U J Nu Nd M EA : ℝ) (hU : 0 < U) (hJ : 0 < J) (hNu : 0 < Nu) (hNd : 0 < Nd) (hM : 0 < M)
    (eEA : EA = U * Nu * Nd + (U - J) * (M - 1) / (2 * M) * (Nu ^ 2 + Nd ^ 2)) :
    EA = U * Nu * Nd + (U - J) / 2 * (Nu * (Nu - 1) + Nu * (1 - Nu / M) + Nd * (Nd - 1) + Nd * (1 - Nd / M)) := by
  subst eEA
  field_simp
  ring

/-- The AMF energy minus the FLL energy is (U − J)/2 times the sum of the binomial variances Nu(1 − Nu/M) and Nd(1 − Nd/M). -/
theorem amf_minus_fll_energy_is_variance_term (U J Nu Nd M EA EF : ℝ) (hU : 0 < U) (hJ : 0 < J) (hNu : 0 < Nu) (hNd : 0 < Nd)
    (hM : 0 < M) (eEA : EA = U * Nu * Nd + (U - J) * (M - 1) / (2 * M) * (Nu ^ 2 + Nd ^ 2))
    (eEF : EF = U * (Nu + Nd) * (Nu + Nd - 1) / 2 - J * (Nu * (Nu - 1) + Nd * (Nd - 1)) / 2) :
    EA - EF = (U - J) / 2 * (Nu * (1 - Nu / M) + Nd * (1 - Nd / M)) := by
  subst eEF eEA
  field_simp
  ring

/-- For three orbitals with independently occupied spin orbitals and pair energies U and U − J, the mean interaction is U times the product of the spin occupancies 3·rm and 3·tm, plus an equal-spin term. That term is (U − J)/2 times the sum of the squared spin occupancies minus the sum of the six squared occupation probabilities. -/
theorem three_orbital_mean_field_energy (U J r1 r2 r3 t1 t2 t3 Eind rm tm : ℝ) (hU : 0 < U) (hJ : 0 < J) (hr1 : 0 < r1)
    (hr2 : 0 < r2) (hr3 : 0 < r3) (ht1 : 0 < t1) (ht2 : 0 < t2) (ht3 : 0 < t3)
    (eEind : Eind = U * (r1 + r2 + r3) * (t1 + t2 + t3) + (U - J) * (r1 * r2 + r1 * r3 + r2 * r3 + t1 * t2 + t1 * t3 + t2 * t3))
    (erm : rm = (r1 + r2 + r3) / 3) (etm : tm = (t1 + t2 + t3) / 3) :
    Eind = U * 9 * rm * tm + (U - J) / 2 * (9 * rm ^ 2 - r1 ^ 2 - r2 ^ 2 - r3 ^ 2 + 9 * tm ^ 2 - t1 ^ 2 - t2 ^ 2 - t3 ^ 2) := by
  subst etm erm eEind
  ring

/-- Averaging M² opposite-spin pairs of energy U and M(M − 1) equal-spin pairs of energy U − J over all M(2M − 1) pairs gives Ubar = U − (M − 1)J/(2M − 1). -/
theorem mean_pair_energy_from_shell_averages (U J M Ubar : ℝ) (hU : 0 < U) (hJ : 0 < J) (hM : 0 < M) (hne : 2 * M - 1 ≠ 0)
    (hne1 : M * (2 * M - 1) ≠ 0) (eUbar : Ubar = U - (M - 1) * J / (2 * M - 1)) :
    (M ^ 2 * U + M * (M - 1) * (U - J)) / (M * (2 * M - 1)) = Ubar := by
  subst eUbar
  grind

/-- The derivative of the pair-average energy Ubar·Nt(Nt − 1)/2 with respect to Nt, minus the FLL potential at occupancy Nt/2 for each spin, equals J(Nt − M)/[2(2M − 1)]. -/
theorem pair_minus_fll_potential_in_unpolarised_shell (U J Nt M : ℝ) (hU : 0 < U) (hJ : 0 < J) (hNt : 0 < Nt) (hM : 0 < M)
    (hne : 2 * M - 1 ≠ 0) (hne1 : 2 * (2 * M - 1) ≠ 0) :
    deriv (fun Nt ↦ (U - (M - 1) * J / (2 * M - 1)) * Nt * (Nt - 1) / 2) Nt - (U * (Nt / 2 + Nt / 2 - 1 / 2) - J * (Nt / 2 - 1 / 2)) = J * (Nt - M) / (2 * (2 * M - 1)) := by
  have hder : HasDerivAt (fun Nt ↦ (U - (M - 1) * J / (2 * M - 1)) * Nt * (Nt - 1) / 2) _ Nt :=
    (((hasDerivAt_id' _).const_mul (U - (M - 1) * J / (2 * M - 1))).fun_mul ((hasDerivAt_id' _).sub_const 1)).div_const 2
  rw [hder.deriv]
  grind

/-- Averaging the three classes of Kanamori pairs, with M, M(M − 1) and M(M − 1) members, gives UbarK = [Uk + (M − 1)(2Uk − 5Jk)]/(2M − 1). -/
theorem kanamori_mean_pair_energy (Uk Jk M UbarK : ℝ) (hUk : 0 < Uk) (hJk : 0 < Jk) (hM : 0 < M) (hne : 2 * M - 1 ≠ 0)
    (hne1 : M * (2 * M - 1) ≠ 0)
    (eUbarK : UbarK = (Uk + (M - 1) * (2 * Uk - 5 * Jk)) / (2 * M - 1)) :
    (M * Uk + M * (M - 1) * (Uk - 2 * Jk) + M * (M - 1) * (Uk - 3 * Jk)) / (M * (2 * M - 1)) = UbarK := by
  subst eUbarK
  field_simp
  ring

/-- The mean energy of the M² opposite-spin pairs of a Kanamori shell, which is its shell average U, equals Uk − 2(M − 1)Jk/M. -/
theorem kanamori_shell_average_u (Uk Jk M : ℝ) (hUk : 0 < Uk) (hJk : 0 < Jk) (hM : 0 < M) :
    (M * Uk + M * (M - 1) * (Uk - 2 * Jk)) / M ^ 2 = Uk - 2 * (M - 1) * Jk / M := by
  field_simp
  ring

/-- In a Kanamori shell, the mean opposite-spin pair energy minus the equal-spin pair energy Uk − 3Jk, which is the shell average J, equals (M + 2)Jk/M. -/
theorem kanamori_shell_average_j (Uk Jk M : ℝ) (hUk : 0 < Uk) (hJk : 0 < Jk) (hM : 0 < M) :
    (M * Uk + M * (M - 1) * (Uk - 2 * Jk)) / M ^ 2 - (Uk - 3 * Jk) = (M + 2) * Jk / M := by
  field_simp
  ring

/-- Inserting the Kanamori shell averages U = Uk − 2(M − 1)Jk/M and J = (M + 2)Jk/M into the mean pair energy U − (M − 1)J/(2M − 1) gives UbarK. -/
theorem kanamori_shell_averages_reproduce_mean_pair_energy (Uk Jk M UbarK : ℝ) (hUk : 0 < Uk) (hJk : 0 < Jk) (hM : 0 < M) (hne : 2 * M - 1 ≠ 0)
    (eUbarK : UbarK = (Uk + (M - 1) * (2 * Uk - 5 * Jk)) / (2 * M - 1)) :
    Uk - 2 * (M - 1) * Jk / M - (M - 1) * ((M + 2) * Jk / M) / (2 * M - 1) = UbarK := by
  subst eUbarK
  field_simp
  ring

end DoubleCountingInAnAtomicShell
